import Mathlib

/-!
# Counting final states for hopping in a gated two-dimensional channel

Electrons hop between localised states in a channel of thickness bs, parallel to a metal gate at distance L/2. The hop length is r, and x = r/L. With U = e²/(4πεε₀), the model density of states per unit area and energy is gs + 2|E|/(πU²), where E is measured from the Fermi level and the constant gs is assumed to be √2/(πUL). The activation energy W is fixed by requiring one state with |E| < W within distance r.

A wrong count for long hops keeps only gs and multiplies the volume density gs/bs by the volume of a whole sphere of radius r, although for r ≫ bs only about π·bs·r² of it lies inside the channel. Counting in a disc with the full density of states gives W = (U/(√2·L))·(√(1 + x²)/x − 1).
-/

open Real

namespace CountingFinalStatesForHoppingIn

/-- For positive r, gs and bs, the energy W′ = 3·bs/(8π·gs·r³) satisfies the one-state condition of the wrong count: the sphere volume 4πr³/3 times the density gs/bs times the window width 2W′ equals 1. -/
theorem sphere_count_energy_gives_one_state (r gs bs : ℝ) (hr : 0 < r) (hgs : 0 < gs) (hbs : 0 < bs) :
    4 * π / 3 * r ^ 3 * gs / bs * 2 * (3 * bs / (8 * π * gs * r ^ 3)) = 1 := by
  field_simp
  ring

/-- For positive r and bs, the volume of a sphere of radius r is 4r/(3·bs) times the volume π·bs·r² of a disc of the same radius and thickness bs. -/
theorem sphere_to_disc_volume_ratio (r bs : ℝ) (hr : 0 < r) (hbs : 0 < bs) :
    4 * π * r ^ 3 / 3 / (π * bs * r ^ 2) = 4 * r / (3 * bs) := by
  field_simp

/-- For x > 0, the activation energy of the disc count in units of U/(√2·L), namely √(1 + x²)/x − 1, has derivative −1/(x²·√(1 + x²)) with respect to x. -/
theorem deriv_reduced_disc_activation_energy (x : ℝ) (hx : 0 < x) :
    deriv (fun x ↦ √(1 + x ^ 2) / x - 1) x = (-1) / (x ^ 2 * √(1 + x ^ 2)) := by
  have hder : HasDerivAt (fun x ↦ √(1 + x ^ 2) / x - 1) _ x :=
    (((((hasDerivAt_id' _).fun_pow 2).const_add 1).sqrt (by positivity)).fun_div (hasDerivAt_id' _) (by positivity)).sub_const 1
  rw [hder.deriv]
  field_simp
  rw [Real.sq_sqrt (by positivity)]
  ring

end CountingFinalStatesForHoppingIn
